import Mathlib

/-!
# Counting multiplets of N equal spins: two algebraic steps toward the large-N limit

N distinguishable spins, each with quantum number s and 2s + 1 states (ħ = 1), couple to multiplets of total spin S. The number of multiplets is an integral over an angle θ involving the Nth power of φ(θ), the average of exp(imθ) over m = −s, …, s. Its large-N form depends on the single-spin variance s(s + 1)/3 and on the expansion of ln φ near θ = 0.

In the theorems, y is the spin s, D is the number of states 2s + 1, and t is the angle θ itself, so that φ = sin(Dt/2)/(D sin(t/2)). All three are treated as positive real numbers. The series ln(sin u/u) = −u²/6 − u⁴/180 + O(u⁶) is taken as given; ln φ is the difference of ln(sin u/u) at u = Dt/2 and at u = t/2.
-/

open Real

namespace CountingMultipletsOfNEqualSpins

/-- For a spin y with 2y + 1 states, the two expressions ((2y + 1)² − 1)/12 and y(y + 1)/3 for the variance of its z component are equal. -/
theorem single_spin_variance_from_number_of_states (y : ℝ) (hy : 0 < y) :
    ((2 * y + 1) ^ 2 - 1) / 12 = y * (y + 1) / 3 := by
  ring

/-- The truncated series −u²/6 − u⁴/180 at u = Dt/2, minus the same expression at u = t/2, equals −(D² − 1)t²/24 − (D⁴ − 1)t⁴/2880. This collects the terms of second and fourth order in the angle t in ln φ. -/
theorem log_single_spin_sum_quadratic_and_quartic_terms (t D : ℝ) (ht : 0 < t) (hD : 0 < D) :
    (-((D * t / 2) ^ 2 - (t / 2) ^ 2)) / 6 - ((D * t / 2) ^ 4 - (t / 2) ^ 4) / 180 = (-(D ^ 2 - 1)) * t ^ 2 / 24 - (D ^ 4 - 1) * t ^ 4 / 2880 := by
  ring

end CountingMultipletsOfNEqualSpins
